import Mathlib

/-!
# Mean field and linear response of triplons in a lattice of d⁴ ions

Low-spin d⁴ ions occupy a hypercubic lattice with z neighbours, at zero temperature. Each keeps its J = 0 singlet and J = 1 triplet, at excitation energy la = λ. Neighbours interact through K vᵢ·vⱼ, where K > 0 and v is the singlet–triplet transition operator; Ws = W = 2zK.

In a staggered mean field of strength hh = h, a site has ground energy E₋ = (λ − Δ)/2, where Ds = Δ = √(λ² + 4h²). By Hellmann–Feynman, the staggered amplitude of ⟨v⟩ is −∂E₋/∂h.

In the uncondensed phase, the single-site response of v at frequency w = ω (an energy) is gpara = g = 2λ/(λ² − ω²). The random-phase approximation gives the lattice response g/(1 + Kₖg), where Kk = Kₖ = K Σ exp(ik·δ), summed over neighbour vectors δ. At Q = (π,…,π), Kₖ = −W/2.
-/

open Real

namespace MeanFieldAndLinearResponseOf

/-- For λ > 0 and h > 0, minus the derivative of the site ground energy (λ − √(λ² + 4h²))/2 with respect to the mean field h, at fixed λ, equals 2h/Δ. -/
theorem neg_field_derivative_of_site_ground_energy (la hh Ds : ℝ) (hla : 0 < la) (hhh : 0 < hh) (eDs : Ds = √(la ^ 2 + 4 * hh ^ 2)) :
    -deriv (fun hh ↦ (la - √(la ^ 2 + 4 * hh ^ 2)) / 2) hh = 2 * hh / Ds := by
  subst eDs
  have hder : HasDerivAt (fun hh ↦ (la - √(la ^ 2 + 4 * hh ^ 2)) / 2) _ hh :=
    ((((((hasDerivAt_id' _).fun_pow 2).const_mul 4).const_add (la ^ 2)).sqrt (by positivity)).const_sub la).div_const 2
  rw [hder.deriv]
  ring

/-- With the single-site response g = 2λ/(λ² − ω²), the lattice response g/(1 + Kₖg) equals 2λ/(λ(λ + 2Kₖ) − ω²), for positive λ, ω and Kₖ and non-vanishing denominators. -/
theorem uncondensed_rpa_response_closed_form (la w Kk gpara : ℝ) (hla : 0 < la) (hw : 0 < w) (hKk : 0 < Kk) (hne : la ^ 2 - w ^ 2 ≠ 0)
    (hne1 : 1 + Kk * gpara ≠ 0) (hne2 : la * (la + 2 * Kk) - w ^ 2 ≠ 0)
    (egpara : gpara = 2 * la / (la ^ 2 - w ^ 2)) :
    gpara / (1 + Kk * gpara) = 2 * la / (la * (la + 2 * Kk) - w ^ 2) := by
  subst egpara
  grind

/-- With the single-site response g taken at ω = 0, the staggered lattice response g/(1 − Wg/2) of the uncondensed phase equals 2/(λ − W), for positive λ and W with W ≠ λ. -/
theorem uncondensed_static_staggered_response (la Ws : ℝ) (hla : 0 < la) (hWs : 0 < Ws)
    (hne : 1 - Ws * (2 * la / (la ^ 2 - 0 ^ 2)) / 2 ≠ 0) (hne1 : la ^ 2 - 0 ^ 2 ≠ 0)
    (hne2 : la - Ws ≠ 0) :
    2 * la / (la ^ 2 - 0 ^ 2) / (1 - Ws * (2 * la / (la ^ 2 - 0 ^ 2)) / 2) = 2 / (la - Ws) := by
  grind

end MeanFieldAndLinearResponseOf
